import Mathlib

/-!
# Misfit strain energy and free energy of a spherical antimony precipitate in silicon

An Sb sphere of radius Rr lies in an infinite, isotropic, linearly elastic Si matrix of shear modulus mus. The precipitate has bulk modulus Ks and linear misfit es. At distance r from the centre, the matrix displacement is ur = a·Rr³/r², with dimensionless amplitude a. Per unit precipitate volume, the matrix stores 6·mus·a² and the precipitate Ks·(3(a − es))²/2.

The precipitate holds nR atoms of volume vs each and has interface energy gs per area. Each precipitated atom emits ms self-interstitials. Both solutes are ideal and dilute: cs is the dopant supersaturation C/Cₛ, S the self-interstitial supersaturation, and th the thermal energy kT. With strain energy w per atom, the formation free energy is ΔG = −nR·(th·ln cs − ms·th·ln S − w) + 4π·Rr²·gs. Gwrong is the formation free energy that neglects strain and interstitials.
-/

open Real

namespace MisfitStrainEnergyAndFreeEnergy

/-- The radial displacement ur = a·Rr³/r² has zero divergence: d(ur)/dr + 2·ur/r = 0 for r > 0. -/
theorem matrix_displacement_divergence_free (r Rr a ur : ℝ) (hr : 0 < r) (hRr : 0 < Rr) (ha : 0 < a) (eur : ur = a * Rr ^ 3 / r ^ 2) :
    deriv (fun r ↦ a * Rr ^ 3 / r ^ 2) r + 2 * ur / r = 0 := by
  subst eur
  have hder : HasDerivAt (fun r ↦ a * Rr ^ 3 / r ^ 2) _ r :=
    (hasDerivAt_const _ (a * Rr ^ 3)).fun_div ((hasDerivAt_id' _).fun_pow 2) (by positivity)
  rw [hder.deriv]
  field_simp
  ring

/-- The elastic energy of matrix plus precipitate, per unit precipitate volume, has zero derivative with respect to a at a = 3·Ks·es/(3·Ks + 4·mus). -/
theorem elastic_energy_stationary_amplitude (mus Ks es : ℝ) (hmus : 0 < mus) (hKs : 0 < Ks) (hes : 0 < es) :
    deriv (fun a ↦ 6 * mus * a ^ 2 + Ks * (3 * (a - es)) ^ 2 / 2) (3 * Ks * es / (3 * Ks + 4 * mus)) = 0 := by
  have hder : HasDerivAt (fun a ↦ 6 * mus * a ^ 2 + Ks * (3 * (a - es)) ^ 2 / 2) _ (3 * Ks * es / (3 * Ks + 4 * mus)) :=
    (((hasDerivAt_id' _).fun_pow 2).const_mul (6 * mus)).fun_add ((((((hasDerivAt_id' _).sub_const es).const_mul 3).fun_pow 2).const_mul Ks).div_const 2)
  rw [hder.deriv]
  field_simp
  ring

/-- At a = 3·Ks·es/(3·Ks + 4·mus), the elastic energy of matrix plus precipitate, per unit precipitate volume, equals 18·Ks·mus·es²/(3·Ks + 4·mus). -/
theorem elastic_energy_at_stationary_amplitude (mus Ks es : ℝ) (hmus : 0 < mus) (hKs : 0 < Ks) (hes : 0 < es) :
    6 * mus * (3 * Ks * es / (3 * Ks + 4 * mus)) ^ 2 + Ks * (3 * (3 * Ks * es / (3 * Ks + 4 * mus) - es)) ^ 2 / 2 = 18 * Ks * mus * es ^ 2 / (3 * Ks + 4 * mus) := by
  field_simp
  ring

/-- For S = 1 and w = 0, the formation free energy ΔG of a sphere of nR = 4π·Rr³/(3·vs) atoms reduces to Gwrong = −nR·th·ln cs + 4π·Rr²·gs. -/
theorem free_energy_without_strain_or_excess_interstitials (Rr vs gs th ms cs nR Gwrong : ℝ) (hRr : 0 < Rr) (hvs : 0 < vs) (hgs : 0 < gs)
    (hth : 0 < th) (hms : 0 < ms) (hcs : 0 < cs) (enR : nR = 4 * π * Rr ^ 3 / (3 * vs))
    (eGwrong : Gwrong = (-nR) * th * log cs + 4 * π * Rr ^ 2 * gs) :
    (-(4 * π * Rr ^ 3 / (3 * vs))) * (th * log cs - ms * th * log 1 - 0) + 4 * π * Rr ^ 2 * gs = Gwrong := by
  subst eGwrong enR
  simp
  ring

end MisfitStrainEnergyAndFreeEnergy
